import Mathlib

/-!
# Two identities for the prediction variance of a six-blend mixture design

A blend of three solvents has coordinates x, y, z ≥ 0 with x + y + z = 1: the mass fractions in excess of their lower limits, rescaled to sum to 1. Put q = xy + xz + yz and r = xyz. A response follows the quadratic Scheffé model (terms x, y, z, xy, xz, yz), with uncorrelated errors of variance σ². When N runs are shared equally among the three vertices and three edge midpoints of the blend triangle, the predicted mean has variance 6Sσ²/N, where 1 − S = 2[3q(1 − 4q) + 14r]. The identities below are algebraic steps in showing S ≤ 1 for q > 1/4 by means of Schur's inequality, x(x − y)(x − z) + y(y − x)(y − z) + z(z − x)(z − y) ≥ 0. Both are stated for x > 0, y > 0 and z = 1 − x − y.
-/

open Real

namespace TwoIdentitiesForThePredictionVariance

/-- For blend coordinates that sum to 1, the Schur expression x(x − y)(x − z) + y(y − x)(y − z) + z(z − x)(z − y) equals 1 − 4q + 9r. -/
theorem schur_expression_in_terms_of_q_and_r (x y z q r : ℝ) (hx : 0 < x) (hy : 0 < y) (ez : z = 1 - x - y)
    (eq : q = x * y + x * z + y * z) (er : r = x * y * z) :
    x * (x - y) * (x - z) + y * (y - x) * (y - z) + z * (z - x) * (z - y) = 1 - 4 * q + 9 * r := by
  subst er eq ez
  ring

/-- The bracket 3q(1 − 4q) + 14r in the formula for the prediction variance equals the product (4q − 1)(14/9 − 3q) plus 14/9 times the Schur expression 1 − 4q + 9r. -/
theorem variance_bracket_eq_product_plus_schur_term (x y z q r : ℝ) (hx : 0 < x) (hy : 0 < y) (ez : z = 1 - x - y)
    (eq : q = x * y + x * z + y * z) (er : r = x * y * z) :
    3 * q * (1 - 4 * q) + 14 * r = (4 * q - 1) * (14 / 9 - 3 * q) + 14 / 9 * (1 - 4 * q + 9 * r) := by
  subst er eq ez
  ring

end TwoIdentitiesForThePredictionVariance
